import Mathlib

/-!
# Derivatives for model neutron spectra in soft-error testing

Memory upset rates estimated in a neutron beam can be biased when its spectrum differs from that of the field (the environment of use). A tungsten spallation beam and the field are assumed to have spectra proportional to (1+a·u)/E, with u = (E/T)²·exp(−E/T), modelling cascade plus evaporation neutrons of energy E. Each is normalized to unit flux above a reference energy.

Here ts is the evaporation energy scale T, xe the maximum energy, and a either spectrum's evaporation coefficient: a1 for the beam, a2 for the field. ks is the field's normalization integral divided by the beam's, each integrating (1+a·u)/E from the reference energy to xe. The differentiation variable x is E/T for the auxiliary function Q(x) = (1+x)·exp(−x), E for the tail integral and for u, and u for the spectral ratio. All variables are positive.
-/

open Real

namespace DerivativesForModelNeutronSpectraIn

/-- For positive reduced energy x = E/T, the auxiliary function Q(x) = (1+x)·exp(−x) has derivative −x·exp(−x). -/
theorem deriv_evaporation_auxiliary_function (x : ℝ) (hx : 0 < x) :
    deriv (fun x ↦ (1 + x) * exp (-x)) x = (-x) * exp (-x) := by
  have hder : HasDerivAt (fun x ↦ (1 + x) * exp (-x)) _ x :=
    ((hasDerivAt_id' _).const_add 1).fun_mul (hasDerivAt_id' _).fun_neg.exp
  rw [hder.deriv]
  ring

/-- The closed form of the unnormalized tail integral, ln(xe/E) + a·[Q(E/T) − Q(xe/T)], has as its derivative with respect to the energy E = x the negative of the unnormalized spectrum, −(1+a·u)/E. -/
theorem deriv_tail_integral_eq_neg_spectrum (x ts a xe : ℝ) (hx : 0 < x) (hts : 0 < ts) (ha : 0 < a) (hxe : 0 < xe) :
    deriv (fun x ↦ log (xe / x) + a * ((1 + x / ts) * exp ((-x) / ts) - (1 + xe / ts) * exp ((-xe) / ts))) x = (-(1 + a * (x / ts) ^ 2 * exp ((-x) / ts))) / x := by
  have hder : HasDerivAt (fun x ↦ log (xe / x) + a * ((1 + x / ts) * exp ((-x) / ts) - (1 + xe / ts) * exp ((-xe) / ts))) _ x :=
    (((hasDerivAt_const _ xe).fun_div (hasDerivAt_id' _) (by positivity)).log (by positivity)).fun_add ((((((hasDerivAt_id' _).div_const ts).const_add 1).fun_mul ((hasDerivAt_id' _).fun_neg.div_const ts).exp).sub_const ((1 + xe / ts) * exp ((-xe) / ts))).const_mul a)
  rw [hder.deriv]
  field_simp
  ring

/-- The derivative of the evaporation shape u = (E/T)²·exp(−E/T) with respect to the energy E = x is u·(2/E − 1/T). -/
theorem deriv_evaporation_shape_wrt_energy (x ts : ℝ) (hx : 0 < x) (hts : 0 < ts) :
    deriv (fun x ↦ (x / ts) ^ 2 * exp ((-x) / ts)) x = (x / ts) ^ 2 * exp ((-x) / ts) * (2 / x - 1 / ts) := by
  have hder : HasDerivAt (fun x ↦ (x / ts) ^ 2 * exp ((-x) / ts)) _ x :=
    (((hasDerivAt_id' _).div_const ts).fun_pow 2).fun_mul ((hasDerivAt_id' _).fun_neg.div_const ts).exp
  rw [hder.deriv]
  grind

/-- The ratio of the normalized beam spectrum to the normalized field spectrum, ks·(1+a1·u)/(1+a2·u), has derivative ks·(a1−a2)/(1+a2·u)² with respect to u = x. -/
theorem deriv_spectral_ratio_wrt_evaporation_shape (x a1 a2 ks : ℝ) (hx : 0 < x) (ha1 : 0 < a1) (ha2 : 0 < a2) (hks : 0 < ks) :
    deriv (fun x ↦ ks * (1 + a1 * x) / (1 + a2 * x)) x = ks * (a1 - a2) / (1 + a2 * x) ^ 2 := by
  have hder : HasDerivAt (fun x ↦ ks * (1 + a1 * x) / (1 + a2 * x)) _ x :=
    ((((hasDerivAt_id' _).const_mul a1).const_add 1).const_mul ks).fun_div (((hasDerivAt_id' _).const_mul a2).const_add 1) (by positivity)
  rw [hder.deriv]
  ring

end DerivativesForModelNeutronSpectraIn
